import Mathlib

/-!
# Batched Monte Carlo simulation of implantation damage: phosphorus into germanium

Phosphorus implanted into germanium displaces atoms. Their density n is assumed to obey dn/dDs = gs(1−n/s), n(0) = 0, with dose Ds, saturation density s, and gs displacements per ion and unit depth in undamaged material; v = gs·Ds/s is the reduced dose. A Monte Carlo simulation splits the dose into Kk equal batches, freezing 1−n/s during each. Its mean final damage is n∞ + A/Kk + t/Kk² + …, where n∞ is the continuous solution, A = s·exp(−v)·v²/2 and t = s·exp(−v)·(v³/3−v⁴/8). In the last two theorems s denotes n∞ instead.

p and q are two runs' final damage densities: with one and two batches, giving v = 4(1−q/p) and s = p²/(4(p−q)), or, where Kk appears, with Kk and 2Kk batches, whose straight line against inverse batch number has intercept 2q−p and slope 2Kk(p−q).
-/

open Real

namespace BatchedMonteCarloSimulationOfImplantation

/-- The damage density n = s(1 − exp(−gs·Ds/s)) satisfies the rate equation dn/dDs = gs(1 − n/s). -/
theorem continuous_damage_satisfies_rate_equation (s gs Ds : ℝ) (hs : 0 < s) (hgs : 0 < gs) (hDs : 0 < Ds) :
    deriv (fun Ds ↦ s * (1 - exp ((-gs) * Ds / s))) Ds = gs * (1 - s * (1 - exp ((-gs) * Ds / s)) / s) := by
  have hder : HasDerivAt (fun Ds ↦ s * (1 - exp ((-gs) * Ds / s))) _ Ds :=
    ((((hasDerivAt_id' _).const_mul (-gs)).div_const s).exp.const_sub 1).const_mul s
  rw [hder.deriv]
  field_simp
  ring

/-- The reduced dose v = 4(1 − q/p) inferred from the one-batch and two-batch runs has derivative (4 − v)/p with respect to the one-batch damage p. -/
theorem reduced_dose_deriv_wrt_one_batch_damage (p q : ℝ) (hp : 0 < p) (hq : 0 < q) :
    deriv (fun p ↦ 4 * (1 - q / p)) p = (4 - 4 * (1 - q / p)) / p := by
  have hder : HasDerivAt (fun p ↦ 4 * (1 - q / p)) _ p :=
    (((hasDerivAt_const _ q).fun_div (hasDerivAt_id' _) (by positivity)).const_sub 1).const_mul 4
  rw [hder.deriv]
  ring

/-- The inferred reduced dose 4(1 − q/p) has derivative −4/p with respect to the two-batch damage q. -/
theorem reduced_dose_deriv_wrt_two_batch_damage (p q : ℝ) (hp : 0 < p) (hq : 0 < q) :
    deriv (fun q ↦ 4 * (1 - q / p)) q = (-4) / p := by
  have hder : HasDerivAt (fun q ↦ 4 * (1 - q / p)) _ q :=
    (((hasDerivAt_id' _).div_const p).const_sub 1).const_mul 4
  rw [hder.deriv]
  ring

/-- For p ≠ q, the inferred saturation density p²/(4(p − q)) has derivative −2(2 − v)/v² with respect to the one-batch damage p, where v = 4(1 − q/p). -/
theorem saturation_density_deriv_wrt_one_batch_damage (p q : ℝ) (hp : 0 < p) (hq : 0 < q) (hne : 4 * (p - q) ≠ 0)
    (hne1 : (4 * (1 - q / p)) ^ 2 ≠ 0) :
    deriv (fun p ↦ p ^ 2 / (4 * (p - q))) p = (-2) * (2 - 4 * (1 - q / p)) / (4 * (1 - q / p)) ^ 2 := by
  have hder : HasDerivAt (fun p ↦ p ^ 2 / (4 * (p - q))) _ p :=
    ((hasDerivAt_id' _).fun_pow 2).fun_div (((hasDerivAt_id' _).sub_const q).const_mul 4) hne
  rw [hder.deriv]
  field_simp
  ring

/-- For p ≠ q, the inferred saturation density p²/(4(p − q)) has derivative 4/v² with respect to the two-batch damage q, where v = 4(1 − q/p). -/
theorem saturation_density_deriv_wrt_two_batch_damage (p q : ℝ) (hp : 0 < p) (hq : 0 < q) (hne : 4 * (p - q) ≠ 0)
    (hne1 : (4 * (1 - q / p)) ^ 2 ≠ 0) :
    deriv (fun q ↦ p ^ 2 / (4 * (p - q))) q = 4 / (4 * (1 - q / p)) ^ 2 := by
  have hder : HasDerivAt (fun q ↦ p ^ 2 / (4 * (p - q))) _ q :=
    (hasDerivAt_const _ (p ^ 2)).fun_div (((hasDerivAt_id' _).const_sub p).const_mul 4) hne
  rw [hder.deriv]
  field_simp
  ring

/-- The ratio t/A of the second-order to the first-order coefficient of the batching error, written with the common factor s·exp(−v) cancelled, equals v(8 − 3v)/12. -/
theorem ratio_of_second_to_first_order_error_coefficient (v : ℝ) (hv : 0 < v) :
    (v ^ 3 / 3 - v ^ 4 / 8) / (v ^ 2 / 2) = v * (8 - 3 * v) / 12 := by
  field_simp
  ring

/-- For a nonzero intercept, the ratio of slope to intercept ρ = 2Kk(p − q)/(2q − p) has derivative (2Kk + ρ)/(2q − p) with respect to the damage p of the run with Kk batches. -/
theorem slope_intercept_ratio_deriv_wrt_coarse_run (p q Kk : ℝ) (hp : 0 < p) (hq : 0 < q) (hKk : 0 < Kk) (hne : 2 * q - p ≠ 0) :
    deriv (fun p ↦ 2 * Kk * (p - q) / (2 * q - p)) p = (2 * Kk + 2 * Kk * (p - q) / (2 * q - p)) / (2 * q - p) := by
  have hder : HasDerivAt (fun p ↦ 2 * Kk * (p - q) / (2 * q - p)) _ p :=
    (((hasDerivAt_id' _).sub_const q).const_mul (2 * Kk)).fun_div ((hasDerivAt_id' _).const_sub (2 * q)) hne
  rw [hder.deriv]
  field_simp
  ring

/-- For a nonzero intercept, the ratio of slope to intercept ρ = 2Kk(p − q)/(2q − p) has derivative −2(Kk + ρ)/(2q − p) with respect to the damage q of the run with 2Kk batches. -/
theorem slope_intercept_ratio_deriv_wrt_fine_run (p q Kk : ℝ) (hp : 0 < p) (hq : 0 < q) (hKk : 0 < Kk) (hne : 2 * q - p ≠ 0) :
    deriv (fun q ↦ 2 * Kk * (p - q) / (2 * q - p)) q = (-2) * (Kk + 2 * Kk * (p - q) / (2 * q - p)) / (2 * q - p) := by
  have hder : HasDerivAt (fun q ↦ 2 * Kk * (p - q) / (2 * q - p)) _ q :=
    (((hasDerivAt_id' _).const_sub p).const_mul (2 * Kk)).fun_div (((hasDerivAt_id' _).const_mul 2).sub_const p) hne
  rw [hder.deriv]
  field_simp
  ring

/-- If the damages for Kk and 2Kk batches are given by the expansion truncated after second order, the intercept (the Richardson extrapolation) equals s − t/(2Kk²). Here s is the continuous damage n∞. -/
theorem richardson_intercept_bias (A s t Kk : ℝ) (hA : 0 < A) (hs : 0 < s) (ht : 0 < t) (hKk : 0 < Kk) :
    2 * (s + A / (2 * Kk) + t / (2 * Kk) ^ 2) - (s + A / Kk + t / Kk ^ 2) = s - t / (2 * Kk ^ 2) := by
  ring

/-- If the damages for Kk and 2Kk batches are given by the expansion truncated after second order, with constant term s = n∞, the slope equals the first-order coefficient A plus the bias 3t/(2Kk). -/
theorem two_run_slope_bias (A s t Kk : ℝ) (hA : 0 < A) (hs : 0 < s) (ht : 0 < t) (hKk : 0 < Kk) :
    2 * Kk * (s + A / Kk + t / Kk ^ 2 - (s + A / (2 * Kk) + t / (2 * Kk) ^ 2)) = A + 3 * t / (2 * Kk) := by
  field_simp
  ring

end BatchedMonteCarloSimulationOfImplantation
